import Mathlib

/-!
# F₂ dissociation with wall recombination in a stirred plasma source

A well-stirred plasma source in steady state is fed with F₂ highly diluted in Ar, with no free F. Electrons dissociate each F₂ molecule with frequency a = k·nₑ (rate coefficient times electron density). The wall removes each F atom with frequency w and returns all this fluorine as F₂. Both frequencies are positive constants, independent of the mean residence time t > 0. Ions and gas-phase recombination are neglected.

X is the dissociated fraction of the F₂ feed, equally the fraction of fluorine nuclei present as free atoms. For a single nucleus entering bound in F₂, s is the time it has spent in the gas and p the probability that it is then a free atom. The theorems take the expressions X = at/(1 + (a + w)t) and p = a/(a + w)·(1 − exp(−(a + w)s)) as given. The ceiling of X is a/(a + w).
-/

open Real

namespace FDissociationWithWallRecombinationIn

/-- The fraction X = at/(1 + (a + w)t) satisfies the steady balance of F atoms: dissociation a(1 − X) minus wall loss wX equals the outflow X/t. -/
theorem dissociated_fraction_satisfies_steady_balance (a w t X : ℝ) (ha : 0 < a) (hw : 0 < w) (ht : 0 < t) (eX : X = a * t / (1 + (a + w) * t)) :
    a * (1 - X) - w * X = X / t := by
  subst eX
  field_simp
  ring

/-- At fixed a and w, the derivative of the dissociated fraction with respect to the mean residence time t is a/(1 + (a + w)t)². -/
theorem deriv_dissociated_fraction_wrt_residence_time (a w t : ℝ) (ha : 0 < a) (hw : 0 < w) (ht : 0 < t) :
    deriv (fun t ↦ a * t / (1 + (a + w) * t)) t = a / (1 + (a + w) * t) ^ 2 := by
  have hder : HasDerivAt (fun t ↦ a * t / (1 + (a + w) * t)) _ t :=
    ((hasDerivAt_id' _).const_mul a).fun_div (((hasDerivAt_id' _).const_mul (a + w)).const_add 1) (by positivity)
  rw [hder.deriv]
  ring

/-- For s > 0, the probability p = a/(a + w)·(1 − exp(−(a + w)s)) satisfies dp/ds = a(1 − p) − wp, the rate equation of a nucleus that is freed at rate a and bound again at rate w. -/
theorem free_atom_probability_satisfies_rate_equation (a w s p : ℝ) (ha : 0 < a) (hw : 0 < w) (hs : 0 < s)
    (ep : p = a / (a + w) * (1 - exp ((-(a + w)) * s))) :
    deriv (fun s ↦ a / (a + w) * (1 - exp ((-(a + w)) * s))) s = a * (1 - p) - w * p := by
  subst ep
  have hder : HasDerivAt (fun s ↦ a / (a + w) * (1 - exp ((-(a + w)) * s))) _ s :=
    (((hasDerivAt_id' _).const_mul (-(a + w))).exp.const_sub 1).const_mul (a / (a + w))
  rw [hder.deriv]
  field_simp
  ring

/-- The reciprocal of the dissociated fraction X is the sum of 1, the wall-loss term w/a and the finite-residence term 1/(at). -/
theorem reciprocal_fraction_splits_into_wall_and_residence_terms (a w t X : ℝ) (ha : 0 < a) (hw : 0 < w) (ht : 0 < t) (eX : X = a * t / (1 + (a + w) * t)) :
    1 / X = 1 + w / a + 1 / (a * t) := by
  subst eX
  field_simp
  ring

/-- At the mean residence time t = 9/(a + w), the dissociated fraction equals nine tenths of the ceiling a/(a + w). -/
theorem dissociated_fraction_reaches_nine_tenths_of_ceiling (a w : ℝ) (ha : 0 < a) (hw : 0 < w) :
    a * (9 / (a + w)) / (1 + (a + w) * (9 / (a + w))) = 9 / 10 * a / (a + w) := by
  field_simp
  ring

end FDissociationWithWallRecombinationIn
